import Mathlib

/-!
# Circumferential stretch and outer radius of an oxidised silicon wire

A long silicon wire oxidises from the surface inwards, leaving a core of radius a inside an oxide shell. Core and shell are circular and concentric, the wire keeps its length, the core is undeformed, all consumed silicon stays in the oxide, and the oxide has a fixed density of silicon atoms. The volume of oxide per volume of silicon consumed is g.

A circle around the axis with radius r in the original silicon, now in the oxide, has the squared current radius a² + g(r² − a²). The depth of silicon consumed is s, so the initial wire radius is a + s. On a flat face, with all expansion along the normal, the same depth gives an oxide of thickness g·s.
-/

open Real

namespace CircumferentialStretchAndOuterRadiusOf

/-- The squared ratio of the current radius to the initial radius r of a circle in the oxide, which is its squared circumferential stretch, equals g − (g − 1)a²/r². -/
theorem circumferential_stretch_sq_of_oxide (a g r : ℝ) (ha : 0 < a) (hg : 0 < g) (hr : 0 < r) :
    (a ^ 2 + g * (r ^ 2 - a ^ 2)) / r ^ 2 = g - (g - 1) * a ^ 2 / r ^ 2 := by
  field_simp
  ring

/-- The squared outer radius of the oxidised wire minus the square of a + g·s, the core radius plus the flat oxide thickness for the same depth of consumed silicon, equals −g(g − 1)s². -/
theorem outer_radius_sq_sub_flat_oxide_sq (a g s : ℝ) (ha : 0 < a) (hg : 0 < g) (hs : 0 < s) :
    a ^ 2 + g * ((a + s) ^ 2 - a ^ 2) - (a + g * s) ^ 2 = (-g) * (g - 1) * s ^ 2 := by
  ring

end CircumferentialStretchAndOuterRadiusOf
